import Mathlib

/-!
# Indium adatom density between parallel grooves on InP(001)

In a model of InAs growth on grooved InP(001), indium adatoms arrive with uniform flux Fs, diffuse with coefficient Ds and desorb after a mean time τ. Parallel grooves of pitch pp, at x = ±pp/2, capture them with velocity ks and emit none; x is measured from the midline between the grooves. Capture by islands is neglected. Islands nucleate where the adatom area density n reaches ns. The desorption length is la = √(Ds·τ) and the attachment length is el = Ds/ks.

The steady profiles are taken as given. For perfectly absorbing grooves without desorption, n(x) = Fs·(pp²/4 − x²)/(2·Ds), and the largest island-free pitch is p₀ = √(8·Ds·ns/Fs). With desorption and finite capture velocity, n(x) = (Fs·la²/Ds)·[1 − cosh(x/la)/(cosh u + (el/la)·sinh u)], where u = pp/(2·la). All parameters are positive.
-/

open Real

namespace IndiumAdatomDensityBetweenParallelGrooves

/-- For perfectly absorbing grooves without desorption, the parabolic adatom density takes the value Fs·pp²/(8·Ds) on the midline x = 0. -/
theorem ideal_profile_midline_density (pp Ds Fs : ℝ) (hpp : 0 < pp) (hDs : 0 < Ds) (hFs : 0 < Fs) :
    Fs * (pp ^ 2 / 4 - 0 ^ 2) / (2 * Ds) = Fs * pp ^ 2 / (8 * Ds) := by
  ring

/-- The steady profile with desorption and finite capture velocity satisfies the capture boundary condition −el·dn/dx = n at the groove x = pp/2. -/
theorem steady_profile_satisfies_capture_condition_at_right_groove (pp Ds Fs la el : ℝ) (hpp : 0 < pp) (hDs : 0 < Ds) (hFs : 0 < Fs) (hla : 0 < la)
    (hel : 0 < el) :
    (-el) * deriv (fun x ↦ Fs * la ^ 2 / Ds * (1 - cosh (x / la) / (cosh (pp / (2 * la)) + el / la * sinh (pp / (2 * la))))) (pp / 2) = Fs * la ^ 2 / Ds * (1 - cosh (pp / 2 / la) / (cosh (pp / (2 * la)) + el / la * sinh (pp / (2 * la)))) := by
  have hder : HasDerivAt (fun x ↦ Fs * la ^ 2 / Ds * (1 - cosh (x / la) / (cosh (pp / (2 * la)) + el / la * sinh (pp / (2 * la))))) _ (pp / 2) :=
    ((((hasDerivAt_id' _).div_const la).cosh.div_const (cosh (pp / (2 * la)) + el / la * sinh (pp / (2 * la)))).const_sub 1).const_mul (Fs * la ^ 2 / Ds)
  rw [hder.deriv]
  field_simp
  ring

/-- The squared ideal pitch p₀² = 8·Ds·ns/Fs, divided by four times the attachment length Ds/ks, equals 2·ks·ns/Fs, the expression for the attachment-limited pitch, which does not contain the diffusion coefficient. -/
theorem attachment_limited_pitch_from_ideal_pitch (Ds Fs ns ks : ℝ) (hDs : 0 < Ds) (hFs : 0 < Fs) (hns : 0 < ns) (hks : 0 < ks) :
    8 * Ds * ns / Fs / (4 * Ds / ks) = 2 * ks * ns / Fs := by
  field_simp
  ring

end IndiumAdatomDensityBetweenParallelGrooves
